import Mathlib

/-!
# The quarter-point element and the strain ahead of a crack tip

A quadratic isoparametric line element of length Ls starts at a crack tip. Its reference coordinate is s=2t−1 (tip: t=0). Shape functions sh1, sh2, sh3 interpolate position and the nodal displacements u1, u2, u3 (tip, side node, far end). Bs and Cs are the displacement's coefficients of t and t². The interpolated distance from the tip is rgent with the side node at p·Ls, and rquart with it at Ls/4; q=p−1/4. uz is a translation, ez a uniform strain.

The Westergaard stresses are assumed for a crack of half-length ac in an unbounded, isotropic, linearly elastic body in plane strain, under remote tension sg normal to the crack. Es is Young's modulus, nus Poisson's ratio, mus the shear modulus. At distance rs ahead of the tip, slig is the hoop stress, slig−sg the radial stress, elig the radial strain.
-/

open Real

namespace TheQuarterPointElementAndThe

/-- The displacement interpolated by the three quadratic shape functions equals u1 + Bs·t + Cs·t², with Bs = −3u1 + 4u2 − u3 and Cs = 2u1 − 4u2 + 2u3. -/
theorem interpolated_displacement_in_powers_of_t (t u1 u2 u3 Bs Cs : ℝ) (ht : 0 < t) (eBs : Bs = (-3) * u1 + 4 * u2 - u3)
    (eCs : Cs = 2 * u1 - 4 * u2 + 2 * u3) :
    (2 * t - 1) * (2 * t - 1 - 1) / 2 * u1 + (1 - (2 * t - 1) ^ 2) * u2 + (2 * t - 1) * (2 * t - 1 + 1) / 2 * u3 = u1 + Bs * t + Cs * t ^ 2 := by
  subst eCs eBs
  ring

/-- With nodes at distances 0, p·Ls and Ls from the tip, the interpolated distance is Ls·[(4p − 1)t + 2(1 − 2p)t²]. -/
theorem position_map_for_general_side_node (t Ls p rgent : ℝ) (ht : 0 < t) (hLs : 0 < Ls) (hp : 0 < p)
    (ergent : rgent = (1 - (2 * t - 1) ^ 2) * p * Ls + (2 * t - 1) * (2 * t - 1 + 1) / 2 * Ls) :
    rgent = Ls * ((4 * p - 1) * t + 2 * (1 - 2 * p) * t ^ 2) := by
  subst ergent
  ring

/-- With the side node at the quarter point, the interpolated distance from the tip is Ls·(1 + s)²/4. -/
theorem quarter_point_position_is_square (s Ls sh2 sh3 rquart : ℝ) (hLs : 0 < Ls) (esh2 : sh2 = 1 - s ^ 2)
    (esh3 : sh3 = s * (s + 1) / 2) (erquart : rquart = sh2 * Ls / 4 + sh3 * Ls) :
    rquart = Ls * (1 + s) ^ 2 / 4 := by
  subst erquart esh3 esh2
  ring

/-- If the nodal displacements of the quarter-point element come from a translation uz plus a uniform strain ez, the interpolated displacement equals uz + ez·rquart at every s. -/
theorem quarter_point_element_reproduces_linear_displacement (s Ls uz ez sh2 sh3 rquart sh1 : ℝ) (hLs : 0 < Ls) (esh2 : sh2 = 1 - s ^ 2)
    (esh3 : sh3 = s * (s + 1) / 2) (erquart : rquart = sh2 * Ls / 4 + sh3 * Ls)
    (esh1 : sh1 = s * (s - 1) / 2) :
    sh1 * uz + sh2 * (uz + ez * Ls / 4) + sh3 * (uz + ez * Ls) = uz + ez * rquart := by
  subst esh1 erquart esh3 esh2
  ring

/-- For a side node at p = 1/4 + q, with q > 0 and q ≠ 1/4, the ratio (4p − 1)²/(8(1 − 2p)) equals 4q²/(1 − 4q). For q < 1/4, this ratio is the fractional distance from the tip at which the constant and the distance-dependent term of the squared Jacobian are equal. -/
theorem cutoff_fraction_for_misplaced_side_node (q : ℝ) (hq : 0 < q) (hne : 8 * (1 - 2 * (1 / 4 + q)) ≠ 0) (hne1 : 1 - 4 * q ≠ 0) :
    (4 * (1 / 4 + q) - 1) ^ 2 / (8 * (1 - 2 * (1 / 4 + q))) = 4 * q ^ 2 / (1 - 4 * q) := by
  grind

/-- The closed-form radial strain elig ahead of the tip equals the strain that Hooke's law in plane strain gives for the hoop stress slig and the radial stress slig − sg. This is stated for positive Poisson's ratio and tension. -/
theorem ligament_strain_satisfies_plane_strain_hooke_law (nus rs Es ac sg elig mus slig : ℝ) (hnus : 0 < nus) (hrs : 0 < rs) (hEs : 0 < Es)
    (hac : 0 < ac) (hsg : 0 < sg)
    (eelig : elig = (1 + nus) * sg / Es * ((1 - 2 * nus) * (ac + rs) / √(rs * (2 * ac + rs)) - (1 - nus)))
    (emus : mus = Es / (2 * (1 + nus)))
    (eslig : slig = sg * (ac + rs) / √(rs * (2 * ac + rs))) :
    elig = ((1 - nus) * (slig - sg) - nus * slig) / (2 * mus) := by
  subst eslig emus eelig
  field_simp
  ring

/-- Ahead of the tip, the radial displacement ((1 + nus)·sg/Es)·[(1 − 2nus)·√(rs·(2ac + rs)) − (1 − nus)·rs] has the radial strain elig as its derivative with respect to rs. This is stated for positive Poisson's ratio and tension. -/
theorem ligament_displacement_derivative_eq_radial_strain (nus rs Es ac sg elig : ℝ) (hnus : 0 < nus) (hrs : 0 < rs) (hEs : 0 < Es) (hac : 0 < ac)
    (hsg : 0 < sg)
    (eelig : elig = (1 + nus) * sg / Es * ((1 - 2 * nus) * (ac + rs) / √(rs * (2 * ac + rs)) - (1 - nus))) :
    deriv (fun rs ↦ (1 + nus) * sg / Es * ((1 - 2 * nus) * √(rs * (2 * ac + rs)) - (1 - nus) * rs)) rs = elig := by
  subst eelig
  have hder : HasDerivAt (fun rs ↦ (1 + nus) * sg / Es * ((1 - 2 * nus) * √(rs * (2 * ac + rs)) - (1 - nus) * rs)) _ rs :=
    (((((hasDerivAt_id' _).fun_mul ((hasDerivAt_id' _).const_add (2 * ac))).sqrt (by positivity)).const_mul (1 - 2 * nus)).fun_sub ((hasDerivAt_id' _).const_mul (1 - nus))).const_mul ((1 + nus) * sg / Es)
  rw [hder.deriv]
  ring

end TheQuarterPointElementAndThe
